import Mathlib

/-!
# Spin-1/2 centres in a field: Stirling correction to the state count and heat capacity

Consider M identical, distinguishable, non-interacting spin-1/2 centres, each with two levels split by ε in a fixed magnetic field. With n centres in the upper level, a fraction p = n/M, the number of states is M!/(n!(M − n)!). Stirling's formula for the three factorials reproduces the saddle-point estimate of this number. The leading remainder in ln m! is 1/(12m), and the three remainders give the first correction to the logarithm of the estimate.

In the canonical ensemble at temperature T, Tt = kT/ε is the reduced temperature, with k Boltzmann's constant. The occupation probability of the upper level is ps = 1/(exp(1/Tt) + 1), which is also the mean energy per centre in units of ε, measured from the lower level. Cs, the derivative of this probability with respect to Tt, is the heat capacity per centre in units of k.
-/

open Real

namespace SpinCentresInAFieldStirling

/-- For M > 0, p > 0 and p ≠ 1, the leading Stirling remainder for M, minus those for Mp and M(1 − p), equals −(1 − p(1 − p))/(12Mp(1 − p)). -/
theorem leading_stirling_remainders_of_binomial_sum (M p : ℝ) (hM : 0 < M) (hp : 0 < p) (hne : M * (1 - p) ≠ 0)
    (hne1 : 12 * M * p * (1 - p) ≠ 0) :
    (1 / M - 1 / (M * p) - 1 / (M * (1 - p))) / 12 = (-(1 - p * (1 - p))) / (12 * M * p * (1 - p)) := by
  grind

/-- At positive reduced temperature Tt, the heat capacity per centre in units of k is Cs = ps(1 − ps)/Tt², where ps is the occupation probability of the upper level. -/
theorem two_level_heat_capacity_in_terms_of_occupation (Tt Cs ps : ℝ) (hTt : 0 < Tt) (eCs : Cs = deriv (fun Tt ↦ 1 / (exp (1 / Tt) + 1)) Tt)
    (eps : ps = 1 / (exp (1 / Tt) + 1)) :
    Cs = ps * (1 - ps) / Tt ^ 2 := by
  subst eps eCs
  have hder : HasDerivAt (fun Tt ↦ 1 / (exp (1 / Tt) + 1)) _ Tt :=
    (hasDerivAt_const _ 1).fun_div (((hasDerivAt_const _ 1).fun_div (hasDerivAt_id' _) (by positivity)).exp.add_const 1) (by positivity)
  rw [hder.deriv]
  field_simp
  ring

end SpinCentresInAFieldStirling
